import Mathlib

/-!
# X-ray diffraction in a deformed crystal: refraction of the incident wave and surface relaxation of growth striations

X-rays of vacuum wave number k = 1/λ meet the lattice planes at glancing angle th + eps·dth: th is the Bragg angle, dth the departure from it, and eps counts orders of smallness. The mean susceptibility is eps·xc0, with xc0 taken real and positive. In (x, z) components, with z normal to the planes, the vacuum wave vector is K = k(cos(th + eps·dth), −sin(th + eps·dth)). The inward surface normal is m = (sin psi, −cos psi), psi being the surface's inclination to the planes, and γ₀ = cos th·sin psi + sin th·cos psi.

Growth striations of angular wave number qq along ξ produce a bulk normal stress −pp·cos(qq·ξ). Plane-strain relaxation at the free surface z = 0 is described by an Airy function Φ = f(z)·cos(qq·ξ), with shear stress −∂²Φ/∂ξ∂z. The characteristic roots in f are ma and 1/ma, taken real, positive and distinct.
-/

open Real

namespace XRayDiffractionInADeformed

/-- For the wave vector k₀ = K + eps·k·xc0/(2γ₀)·m inside the crystal, the derivative of k₀·k₀ with respect to eps at eps = 0 is k²·xc0. This is the first-order term required by the mean refraction condition k₀·k₀ = k²(1 + eps·xc0). -/
theorem refracted_wave_vector_square_first_order (dth k xc0 th psi : ℝ) (hk : 0 < k) (hxc0 : 0 < xc0) (hth : 0 < th) (hpsi : 0 < psi)
    (hne : 2 * (cos th * sin psi + sin th * cos psi) ≠ 0) :
    deriv (fun eps ↦ (k * cos (th + eps * dth) + eps * k * xc0 * sin psi / (2 * (cos th * sin psi + sin th * cos psi))) ^ 2 + ((-k) * sin (th + eps * dth) - eps * k * xc0 * cos psi / (2 * (cos th * sin psi + sin th * cos psi))) ^ 2) 0 = k ^ 2 * xc0 := by
  have hder : HasDerivAt (fun eps ↦ (k * cos (th + eps * dth) + eps * k * xc0 * sin psi / (2 * (cos th * sin psi + sin th * cos psi))) ^ 2 + ((-k) * sin (th + eps * dth) - eps * k * xc0 * cos psi / (2 * (cos th * sin psi + sin th * cos psi))) ^ 2) _ 0 :=
    ((((((hasDerivAt_id' _).mul_const dth).const_add th).cos.const_mul k).fun_add (((((hasDerivAt_id' _).mul_const k).mul_const xc0).mul_const (sin psi)).div_const (2 * (cos th * sin psi + sin th * cos psi)))).fun_pow 2).fun_add ((((((hasDerivAt_id' _).mul_const dth).const_add th).sin.const_mul (-k)).fun_sub (((((hasDerivAt_id' _).mul_const k).mul_const xc0).mul_const (cos psi)).div_const (2 * (cos th * sin psi + sin th * cos psi)))).fun_pow 2)
  rw [hder.deriv]
  grind

/-- The depth profile f(z) = −(pp/qq²)·(ma·exp(qq·z/ma) − exp(ma·qq·z)/ma)/(ma − 1/ma) of the Airy function satisfies f′(0) + pp = pp. That is, f′(0) = 0, the condition for zero shear stress at the free surface. -/
theorem airy_profile_slope_vanishes_at_surface (ma qq pp : ℝ) (hma : 0 < ma) (hqq : 0 < qq) (hpp : 0 < pp) (hne : ma - 1 / ma ≠ 0) :
    deriv (fun z ↦ (-(pp / qq ^ 2)) * (ma * exp (qq * z / ma) - exp (ma * qq * z) / ma) / (ma - 1 / ma)) 0 + pp = pp := by
  have hder : HasDerivAt (fun z ↦ (-(pp / qq ^ 2)) * (ma * exp (qq * z / ma) - exp (ma * qq * z) / ma) / (ma - 1 / ma)) _ 0 :=
    ((((((hasDerivAt_id' _).const_mul qq).div_const ma).exp.const_mul ma).fun_sub (((hasDerivAt_id' _).const_mul (ma * qq)).exp.div_const ma)).const_mul (-(pp / qq ^ 2))).div_const (ma - 1 / ma)
  rw [hder.deriv]
  ring

end XRayDiffractionInADeformed
